import Mathlib

/-!
# Lateral straggle of arsenic ions in silicon: algebra for a Gaussian density

Arsenic ions enter silicon along a gate edge. The density f(x,z) of their end points is modelled as a product of two normalised Gaussians, with standard deviation s in lateral position x (lateral straggle) and w in depth z (depth straggle). The gradient integral G = ∫|∇f|² dx dz sets the leading cell-averaging error of a histogram of these points.

Taken as given: a normalised Gaussian g of standard deviation s has ∫g² dx = 1/(2√π s) and ∫(dg/dx)² dx = 1/(4√π s³), and likewise for w in z.

The symbol rr is the ratio w/s. It satisfies rr³ + rr = 8πGw⁴, which determines s from G and w. Error propagation uses the logarithmic differentials, also taken as given: d ln rr = (rr² + 1)/(3rr² + 1) · (d ln G + 4 d ln w) and d ln s = d ln w − d ln rr.
-/

open Real

namespace LateralStraggleOfArsenicIonsIn

/-- For positive straggles s and w, the lateral and depth contributions to G, each written as a product of the given one-dimensional Gaussian integrals, add up to (1/s² + 1/w²)/(8πsw). -/
theorem gaussian_gradient_integral_terms_sum (s w : ℝ) (hs : 0 < s) (hw : 0 < w) :
    1 / (4 * √π * s ^ 3) / (2 * √π * w) + 1 / (4 * √π * w ^ 3) / (2 * √π * s) = (1 / s ^ 2 + 1 / w ^ 2) / (8 * π * s * w) := by
  field_simp
  rw [Real.sq_sqrt (by positivity)]
  ring

/-- For a positive ratio rr = w/s, the coefficient 1 − 4(rr² + 1)/(3rr² + 1) of d ln w in d ln s equals −(rr² + 3)/(3rr² + 1). -/
theorem depth_straggle_error_coefficient_simplifies (rr : ℝ) (hrr : 0 < rr) :
    1 - 4 * (rr ^ 2 + 1) / (3 * rr ^ 2 + 1) = (-(rr ^ 2 + 3)) / (3 * rr ^ 2 + 1) := by
  field_simp
  ring

end LateralStraggleOfArsenicIonsIn
